import Mathlib

/-!
# Threshold window and interpoly capacitance of a half-cylindrical floating gate

The floating gate of a memory cell is a half cylinder of radius ra. A dielectric film of thickness d and uniform permittivity separates it from a concentric control gate. The field is radial, and r is the distance from the axis.

Between the erased and the programmed threshold, the control-gate voltage rises by v and the floating-gate potential stays the same. The difference potential, programmed minus erased, is v·log(r/ra)/log((ra + d)/ra). The auxiliary potential log((ra + d)/r)/log((ra + d)/ra) is 1 on the floating gate and 0 on the control gate. Fluxes are normal derivatives, pointing out of the film, times the half circumference.

The ratio d/ra is called z. If the gate length scales with ra at fixed d, the capacitance has the local size exponent 1 + z/((1 + z)·log(1 + z)), which is below 2 where log(1 + z) − z/(1 + z) is positive.
-/

open Real

namespace ThresholdWindowAndInterpolyCapacitanceOf

/-- The flux of the difference potential at the floating gate equals the threshold window v times the flux of the auxiliary potential at the control gate. -/
theorem floating_gate_flux_eq_window_mul_control_gate_flux (ra d v : ℝ) (hra : 0 < ra) (hd : 0 < d) (hv : 0 < v) (hne : log ((ra + d) / ra) ≠ 0) :
    (-π) * ra * deriv (fun r ↦ v * log (r / ra) / log ((ra + d) / ra)) ra = v * π * (ra + d) * deriv (fun r ↦ log ((ra + d) / r) / log ((ra + d) / ra)) (ra + d) := by
  have hder1 : HasDerivAt (fun r ↦ v * log (r / ra) / log ((ra + d) / ra)) _ ra :=
    ((((hasDerivAt_id' _).div_const ra).log (by positivity)).const_mul v).div_const (log ((ra + d) / ra))
  have hder2 : HasDerivAt (fun r ↦ log ((ra + d) / r) / log ((ra + d) / ra)) _ (ra + d) :=
    (((hasDerivAt_const _ (ra + d)).fun_div (hasDerivAt_id' _) (by positivity)).log (by positivity)).div_const (log ((ra + d) / ra))
  rw [hder1.deriv, hder2.deriv]
  field_simp
  ring

/-- The interpoly capacitance per unit length and unit permittivity, taken as minus the flux of the auxiliary potential at the control gate, is π/log(1 + d/ra). -/
theorem interpoly_capacitance_of_half_cylinder (ra d : ℝ) (hra : 0 < ra) (hd : 0 < d) (hne : log ((ra + d) / ra) ≠ 0)
    (hne1 : log (1 + d / ra) ≠ 0) :
    (-π) * (ra + d) * deriv (fun r ↦ log ((ra + d) / r) / log ((ra + d) / ra)) (ra + d) = π / log (1 + d / ra) := by
  have hder : HasDerivAt (fun r ↦ log ((ra + d) / r) / log ((ra + d) / ra)) _ (ra + d) :=
    (((hasDerivAt_const _ (ra + d)).fun_div (hasDerivAt_id' _) (by positivity)).log (by positivity)).div_const (log ((ra + d) / ra))
  rw [hder.deriv]
  field_simp
  ring

/-- For positive z, the derivative of log(1 + z) − z/(1 + z) with respect to z is z/(1 + z)². -/
theorem deriv_of_size_exponent_difference (z : ℝ) (hz : 0 < z) :
    deriv (fun z ↦ log (1 + z) - z / (1 + z)) z = z / (1 + z) ^ 2 := by
  have hder : HasDerivAt (fun z ↦ log (1 + z) - z / (1 + z)) _ z :=
    (((hasDerivAt_id' _).const_add 1).log (by positivity)).fun_sub ((hasDerivAt_id' _).fun_div ((hasDerivAt_id' _).const_add 1) (by positivity))
  rw [hder.deriv]
  field_simp
  ring

end ThresholdWindowAndInterpolyCapacitanceOf
